import Mathlib

/-!
# Donor diffusivity as a function of electron density

A donor in a semiconductor moves only as a pair with a neutral, singly negative or doubly negative point defect. Pairs and defects are dilute and in local equilibrium, the neutral defects have their equilibrium concentration, and the electrons obey Boltzmann statistics. The donor diffusivity is then Dpoly = b0 + b1 X + b2 X².

X is the ratio n/nᵢ of the local electron density to the intrinsic carrier density. The coefficients b0, b1 and b2 are the contributions to the diffusivity at n = nᵢ from pairs with the neutral, singly negative and doubly negative defect, in that order. They do not depend on X and are taken as positive.
-/

open Real

namespace DonorDiffusivityAsAFunctionOf

/-- The local power of the diffusivity's dependence on electron density, X times the derivative of ln Dpoly with respect to X, is (b1 X + 2 b2 X²)/Dpoly. -/
theorem local_power_of_diffusivity_in_electron_density (X b0 b1 b2 Dpoly : ℝ) (hX : 0 < X) (hb0 : 0 < b0) (hb1 : 0 < b1) (hb2 : 0 < b2)
    (eDpoly : Dpoly = b0 + b1 * X + b2 * X ^ 2) :
    X * deriv (fun X ↦ log (b0 + b1 * X + b2 * X ^ 2)) X = (b1 * X + 2 * b2 * X ^ 2) / Dpoly := by
  subst eDpoly
  have hder : HasDerivAt (fun X ↦ log (b0 + b1 * X + b2 * X ^ 2)) _ X :=
    ((((hasDerivAt_id' _).const_mul b1).const_add b0).fun_add (((hasDerivAt_id' _).fun_pow 2).const_mul b2)).log (by positivity)
  rw [hder.deriv]
  ring

/-- For X ≠ 1, the diffusivity minus its intrinsic value (at X = 1), divided by X − 1, is a linear function of X + 1 with slope b2 and intercept b1. -/
theorem diffusivity_change_over_density_change_is_linear (X b0 b1 b2 Dpoly : ℝ) (hX : 0 < X) (hb0 : 0 < b0) (hb1 : 0 < b1) (hb2 : 0 < b2)
    (hne : X - 1 ≠ 0) (eDpoly : Dpoly = b0 + b1 * X + b2 * X ^ 2) :
    (Dpoly - (b0 + b1 * 1 + b2 * 1 ^ 2)) / (X - 1) = b1 + b2 * (X + 1) := by
  subst eDpoly
  field_simp
  ring

end DonorDiffusivityAsAFunctionOf
